import Mathlib

/-!
# Two algebraic steps in the hole-transport model of the photoluminescence dead layer

An n-type semiconductor under steady illumination has a non-emitting surface depletion layer of width w. Holes cross the layer by drift and diffusion without recombining and are captured at the surface. In the neutral region they have constant diffusion coefficient D and lifetime τ. The detected luminescence is proportional to exp(−(α+β)w)·F(w), where α and β are the absorption coefficients of the exciting and emitted light, and F is the dimensionless emission profile integrated with reabsorption from the depletion edge inward.

In the theorems, ka is α, kb is β, Ls is the diffusion length L = √(Dτ), a = αL and b = βL. The symbol sv is the dimensionless ratio SL/D, with S the effective recombination velocity at the depletion edge, and kap is κ = αL/(1+αL). The quantities a, b, sv, ka, kb and Ls are positive.
-/

open Real

namespace TwoAlgebraicStepsInTheHole

/-- The numerator (1+sv)(1+b) − (a+sv)(a+b), which arises when two terms of the emission integral F are put over a common denominator, equals (1−a)(1+a+b+sv). -/
theorem emission_integral_numerator_factorises (a b sv : ℝ) (ha : 0 < a) (hb : 0 < b) (hsv : 0 < sv) :
    (1 + sv) * (1 + b) - (a + sv) * (a + b) = (1 - a) * (1 + a + b + sv) := by
  ring

/-- With κ = αL/(1+αL), the prefactor (αL+βL)/(κL) in the upper bound on d ln F/dw equals (α+β)(1 + 1/(αL)). -/
theorem width_sensitivity_bound_prefactor_eq (ka kb Ls kap : ℝ) (hka : 0 < ka) (hkb : 0 < kb) (hLs : 0 < Ls)
    (ekap : kap = ka * Ls / (1 + ka * Ls)) :
    (ka * Ls + kb * Ls) / (kap * Ls) = (ka + kb) * (1 + 1 / (ka * Ls)) := by
  subst ekap
  field_simp
  ring

end TwoAlgebraicStepsInTheHole
